import Mathlib

/-!
# Radial weight in the effective Born radius of an ion in a graded dielectric

An ion sits at the centre of a cavity of radius a, with relative permittivity 1, in a linear, isotropic, local, unbounded dielectric. The relative permittivity ε depends only on the distance r from the centre and tends to a bulk value far away. In the theorems, w is this bulk relative permittivity, and g is the value at a given r of the profile's shape, defined by ε = 1 + (w − 1)g. Thus g is 0 in the cavity and tends to 1 far away.

The effective radius R is the cavity radius for which Born's formula with uniform permittivity w gives the same charging Gibbs energy, relative to vacuum. It obeys 1/R = ∫ f dr/r², taken from a to ∞, with the weight f = (1 − 1/ε)/(1 − 1/w). The theorems are identities for this weight, with g and w positive and denominators nonzero.
-/

open Real

namespace RadialWeightInTheEffectiveBorn

/-- With ε = 1 + (w − 1)g, the weight f = (1 − 1/ε)/(1 − 1/w) equals wg/(1 + (w − 1)g). -/
theorem weight_in_terms_of_profile_shape (g w : ℝ) (hg : 0 < g) (hw : 0 < w) (hne : 1 - 1 / w ≠ 0) (hne1 : 1 + (w - 1) * g ≠ 0) :
    (1 - 1 / (1 + (w - 1) * g)) / (1 - 1 / w) = w * g / (1 + (w - 1) * g) := by
  grind

/-- The weight f = wg/(1 + (w − 1)g) minus the profile shape g equals (w − 1)g(1 − g)/(1 + (w − 1)g). -/
theorem weight_minus_profile_shape (g w : ℝ) (hg : 0 < g) (hw : 0 < w) (hne : 1 + (w - 1) * g ≠ 0) :
    w * g / (1 + (w - 1) * g) - g = (w - 1) * g * (1 - g) / (1 + (w - 1) * g) := by
  grind

/-- At fixed profile shape g, the derivative of the weight f with respect to the bulk permittivity w is g(1 − g)/(1 + (w − 1)g)². -/
theorem deriv_weight_wrt_bulk_permittivity (g w : ℝ) (hg : 0 < g) (hw : 0 < w) (hne : 1 + (w - 1) * g ≠ 0)
    (hne1 : (1 + (w - 1) * g) ^ 2 ≠ 0) :
    deriv (fun w ↦ w * g / (1 + (w - 1) * g)) w = g * (1 - g) / (1 + (w - 1) * g) ^ 2 := by
  have hder : HasDerivAt (fun w ↦ w * g / (1 + (w - 1) * g)) _ w :=
    ((hasDerivAt_id' _).mul_const g).fun_div ((((hasDerivAt_id' _).sub_const 1).mul_const g).const_add 1) hne
  rw [hder.deriv]
  ring

/-- The complementary weight 1 − f equals (1 − g)/(1 + (w − 1)g). -/
theorem one_minus_weight_in_terms_of_profile_shape (g w : ℝ) (hg : 0 < g) (hw : 0 < w) (hne : 1 + (w - 1) * g ≠ 0) :
    1 - w * g / (1 + (w - 1) * g) = (1 - g) / (1 + (w - 1) * g) := by
  grind

/-- At g = 1/2, where the permittivity is midway between 1 and its bulk value w, the complementary weight (1 − g)/(1 + (w − 1)g) equals 1/(w + 1). -/
theorem one_minus_weight_at_profile_midpoint (w : ℝ) (hw : 0 < w) (hne : 1 + (w - 1) * (1 / 2) ≠ 0) :
    (1 - 1 / 2) / (1 + (w - 1) * (1 / 2)) = 1 / (w + 1) := by
  grind

end RadialWeightInTheEffectiveBorn
